import Mathlib

/-!
# Kick-out diffusion of gold in silicon with a limited supply of interstitial gold

Gold enters a silicon slab by the kick-out reaction Aᵢ ⇌ Aₛ + I, where interstitial gold Aᵢ becomes immobile substitutional gold Aₛ and ejects a self-interstitial I. C denotes concentrations, D diffusivities, and stars equilibrium values. Both faces hold Aᵢ and I at equilibrium; reaction lag and storage of both mobile species are neglected.

Here u = Cₛ/Cₛ* > 0, wb = C_I/C_I*, and b1 = D_I·C_I*/(Dᵢ·Cᵢ*) > 0 measures the depletion of interstitial gold. Local mass action gives Cᵢ/Cᵢ* = u·wb. The diffusion equations and face values give u·wb + b1·wb = 1 + b1; its solution wb = (1 + b1)/(u + b1) is taken as a premise. The apparent flux of substitutional gold is the reversed self-interstitial flux, so its effective diffusivity is −d(wb)/du in units of D* = D_I·C_I*/Cₛ*. Db denotes this dimensionless diffusivity.
-/

open Real

namespace KickOutDiffusionOfGoldIn

/-- With the relative self-interstitial concentration wb = (1 + b1)/(u + b1), the relative interstitial gold concentration u·wb plus b1·wb equals 1 + b1, the value of this sum at the faces. -/
theorem self_interstitial_level_satisfies_supply_balance (u b1 wb : ℝ) (hu : 0 < u) (hb1 : 0 < b1) (ewb : wb = (1 + b1) / (u + b1)) :
    u * wb + b1 * wb = 1 + b1 := by
  subst ewb
  field_simp

/-- With wb = (1 + b1)/(u + b1), the fractional shortfall of interstitial gold below its solubility, 1 − u·wb, equals b1·(1 − u)/(u + b1). -/
theorem interstitial_gold_depletion (u b1 wb : ℝ) (hu : 0 < u) (hb1 : 0 < b1) (ewb : wb = (1 + b1) / (u + b1)) :
    1 - u * wb = b1 * (1 - u) / (u + b1) := by
  subst ewb
  field_simp
  ring

/-- Minus the derivative of the relative self-interstitial concentration (1 + b1)/(u + b1) with respect to u equals Db = (1 + b1)/(u + b1)², the effective diffusivity in units of D*. -/
theorem neg_deriv_self_interstitial_level_eq_diffusivity (u b1 Db : ℝ) (hu : 0 < u) (hb1 : 0 < b1) (eDb : Db = (1 + b1) / (u + b1) ^ 2) :
    -deriv (fun u ↦ (1 + b1) / (u + b1)) u = Db := by
  subst eDb
  have hder : HasDerivAt (fun u ↦ (1 + b1) / (u + b1)) _ u :=
    (hasDerivAt_const _ (1 + b1)).fun_div ((hasDerivAt_id' _).add_const b1) (by positivity)
  rw [hder.deriv]
  ring

end KickOutDiffusionOfGoldIn
